import Mathlib

/-!
# Oxide growth lost by hydroxyl condensation during the purge

An oxide grows from alternating pulses of water and a precursor MLₙ with n ligands. Water removes all ligands and sets the hydroxyl coverage (number per area) to c0. During the following purge of length t, hydroxyls condense pairwise to water, with k·c² events per area and time at coverage c; cs or C is the coverage remaining. The metal pulse consumes all remaining hydroxyls, releasing HL, and ends at a fixed ligand coverage th. Ligand balance gives the metal uptake per area as (th + c)/n. dms is the uptake lost relative to a purge of zero length, and f is the fraction of hydroxyls condensed. The rate constant is k = P·exp(−Q/(B·tau)), with prefactor P, activation energy Q, Boltzmann constant B and absolute temperature tau; xT is the dimensionless purge length 2·k·c0·t at that temperature.
-/

open Real

namespace OxideGrowthLostByHydroxylCondensation

/-- The hydroxyl coverage cs = c0/(1 + 2·k·c0·t) has the time derivative −2·k·cs². -/
theorem hydroxyl_coverage_satisfies_second_order_rate_law (k c0 t cs : ℝ) (hk : 0 < k) (hc0 : 0 < c0) (ht : 0 < t)
    (ecs : cs = c0 / (1 + 2 * k * c0 * t)) :
    deriv (fun t ↦ c0 / (1 + 2 * k * c0 * t)) t = (-2) * k * cs ^ 2 := by
  subst ecs
  have hder : HasDerivAt (fun t ↦ c0 / (1 + 2 * k * c0 * t)) _ t :=
    (hasDerivAt_const _ c0).fun_div (((hasDerivAt_id' _).const_mul (2 * k * c0)).const_add 1) (by positivity)
  rw [hder.deriv]
  field_simp
  ring

/-- With cs = c0/(1 + 2·k·c0·t), the uptake (th + cs)/n after the purge falls short of the uptake (th + c0)/n for zero purge length by 2·k·c0²·t/(n·(1 + 2·k·c0·t)), which does not depend on th. -/
theorem lost_metal_uptake_after_purge (k c0 t th n cs dms : ℝ) (hk : 0 < k) (hc0 : 0 < c0) (ht : 0 < t) (hth : 0 < th)
    (hn : 0 < n) (ecs : cs = c0 / (1 + 2 * k * c0 * t))
    (edms : dms = 2 * k * c0 ^ 2 * t / (n * (1 + 2 * k * c0 * t))) :
    (th + c0) / n - (th + cs) / n = dms := by
  subst edms ecs
  field_simp
  ring

/-- The oxygen gained per area by ligand exchange, th, and by net reaction of water with oxygen bridges, (c0 − th)/2, less the oxygen lost as water in the purge, (c0 − C)/2, equals (th + C)/2. -/
theorem net_oxygen_gain_per_cycle (c0 th C : ℝ) (hc0 : 0 < c0) (hth : 0 < th) (hC : 0 < C) :
    th + (c0 - th) / 2 - (c0 - C) / 2 = (th + C) / 2 := by
  ring

/-- At t = 0, the derivative of the lost uptake with respect to the purge length is 2·k·c0²/n. -/
theorem initial_slope_of_lost_uptake (k c0 n : ℝ) (hk : 0 < k) (hc0 : 0 < c0) (hn : 0 < n)
    (hne : n * (1 + 2 * k * c0 * 0) ≠ 0) :
    deriv (fun t ↦ 2 * k * c0 ^ 2 * t / (n * (1 + 2 * k * c0 * t))) 0 = 2 * k * c0 ^ 2 / n := by
  have hder : HasDerivAt (fun t ↦ 2 * k * c0 ^ 2 * t / (n * (1 + 2 * k * c0 * t))) _ 0 :=
    ((hasDerivAt_id' _).const_mul (2 * k * c0 ^ 2)).fun_div ((((hasDerivAt_id' _).const_mul (2 * k * c0)).const_add 1).const_mul n) (by positivity)
  rw [hder.deriv]
  field_simp
  ring

/-- At the purge length t = f/((1 − f)·2·k·c0), the formula for the lost uptake takes the value f·c0/n. -/
theorem lost_uptake_at_purge_length_for_condensed_fraction (k c0 n f : ℝ) (hk : 0 < k) (hc0 : 0 < c0) (hn : 0 < n) (hf : 0 < f)
    (hne : n * (1 + 2 * k * c0 * (f / ((1 - f) * 2 * k * c0))) ≠ 0)
    (hne1 : (1 - f) * 2 * k * c0 ≠ 0) :
    2 * k * c0 ^ 2 * (f / ((1 - f) * 2 * k * c0)) / (n * (1 + 2 * k * c0 * (f / ((1 - f) * 2 * k * c0)))) = f * c0 / n := by
  grind

/-- The reciprocal of the lost uptake is a linear function of 1/t, with intercept n/c0 and slope n/(2·k·c0²). -/
theorem reciprocal_loss_linear_in_reciprocal_purge_length (k c0 t n dms : ℝ) (hk : 0 < k) (hc0 : 0 < c0) (ht : 0 < t) (hn : 0 < n)
    (edms : dms = 2 * k * c0 ^ 2 * t / (n * (1 + 2 * k * c0 * t))) :
    1 / dms = n / c0 + n / (2 * k * c0 ^ 2 * t) := by
  subst edms
  field_simp
  ring

/-- For the intercept b = n/c0 and the slope g = n/(2·k·c0²) of the reciprocal loss against 1/t, the combination b²/(2·n·g) equals the rate constant k. -/
theorem rate_constant_from_intercept_and_slope (k c0 n : ℝ) (hk : 0 < k) (hc0 : 0 < c0) (hn : 0 < n) :
    (n / c0) ^ 2 / (2 * n * (n / (2 * k * c0 ^ 2))) = k := by
  field_simp

/-- With an Arrhenius rate constant and fixed c0 and t, the derivative of the logarithm of the lost uptake with respect to the temperature tau is Q/(B·tau²) divided by 1 + xT. -/
theorem log_temperature_derivative_of_lost_uptake (c0 t n P Q B tau xT : ℝ) (hc0 : 0 < c0) (ht : 0 < t) (hn : 0 < n) (hP : 0 < P)
    (hQ : 0 < Q) (hB : 0 < B) (htau : 0 < tau)
    (exT : xT = 2 * P * exp ((-Q) / (B * tau)) * c0 * t) :
    deriv (fun tau ↦ log (c0 * (2 * P * exp ((-Q) / (B * tau)) * c0 * t) / (n * (1 + 2 * P * exp ((-Q) / (B * tau)) * c0 * t)))) tau = Q / (B * tau ^ 2) / (1 + xT) := by
  subst exT
  have hder : HasDerivAt (fun tau ↦ log (c0 * (2 * P * exp ((-Q) / (B * tau)) * c0 * t) / (n * (1 + 2 * P * exp ((-Q) / (B * tau)) * c0 * t)))) _ tau :=
    (((((((hasDerivAt_const _ (-Q)).fun_div ((hasDerivAt_id' _).const_mul B) (by positivity)).exp.const_mul (2 * P)).mul_const c0).mul_const t).const_mul c0).fun_div (((((((hasDerivAt_const _ (-Q)).fun_div ((hasDerivAt_id' _).const_mul B) (by positivity)).exp.const_mul (2 * P)).mul_const c0).mul_const t).const_add 1).const_mul n) (by positivity)).log (by positivity)
  rw [hder.deriv]
  field_simp
  ring

end OxideGrowthLostByHydroxylCondensation
